import Mathlib

/-!
# Shifting the origin of axial multipole moments

Two fixed charges have axial coordinates z1, z2 and distances r1, r2 from the axis. Their axial moments are the charge-weighted sums of 1 (charge), z (dipole), z²−rho²/2 (quadrupole) and z³−3z·rho²/2 (octopole), where z is the axial coordinate and rho the distance from the axis. These polynomials have the generating function 1/√((1−zt)²+rho²t²), with expansion variable t. The origin is moved along the axis to z = a or z = b.

For two positive charges q1, q2, the total charge is Qg. Their dipole, quadrupole and octopole are dipg, Thg, Omg about the original origin and dipS, ThS, OmS about z = a.

For a neutral pair q1, −q1 with q1 positive, the dipole (assumed nonzero), quadrupole and octopole about the original origin are dipn, Thn, Omn, and an denotes the axial position Thn/(2·dipn).
-/

open Real

namespace ShiftingTheOriginOfAxialMultipole

/-- For 1 + at ≠ 0, replacing z by z − a in the radicand (1 − zt)² + rho²t² of the generating function gives (1 + at)² times the original radicand with t/(1 + at) in place of t. -/
theorem generating_function_radicand_under_shift (z a t rho : ℝ) (hrho : 0 < rho) (hne : 1 + a * t ≠ 0) :
    (1 - (z - a) * t) ^ 2 + rho ^ 2 * t ^ 2 = (1 + a * t) ^ 2 * ((1 - z * t / (1 + a * t)) ^ 2 + rho ^ 2 * (t / (1 + a * t)) ^ 2) := by
  field_simp
  ring

/-- Moving the origin by a along the axis changes the dipole of two positive charges to dipg − Qg·a. -/
theorem dipole_under_origin_shift (a z1 z2 q1 q2 Qg dipS dipg : ℝ) (hq1 : 0 < q1) (hq2 : 0 < q2) (eQg : Qg = q1 + q2)
    (edipS : dipS = q1 * (z1 - a) + q2 * (z2 - a)) (edipg : dipg = q1 * z1 + q2 * z2) :
    dipS = dipg - Qg * a := by
  subst edipg edipS eQg
  ring

/-- Moving the origin by a along the axis changes the quadrupole of two positive charges to Thg − 2a·dipg + Qg·a². -/
theorem quadrupole_under_origin_shift (a z1 z2 r1 r2 q1 q2 Qg ThS Thg dipg : ℝ) (hr1 : 0 < r1) (hr2 : 0 < r2) (hq1 : 0 < q1)
    (hq2 : 0 < q2) (eQg : Qg = q1 + q2)
    (eThS : ThS = q1 * ((z1 - a) ^ 2 - r1 ^ 2 / 2) + q2 * ((z2 - a) ^ 2 - r2 ^ 2 / 2))
    (eThg : Thg = q1 * (z1 ^ 2 - r1 ^ 2 / 2) + q2 * (z2 ^ 2 - r2 ^ 2 / 2))
    (edipg : dipg = q1 * z1 + q2 * z2) :
    ThS = Thg - 2 * a * dipg + Qg * a ^ 2 := by
  subst edipg eThg eThS eQg
  ring

/-- Moving the origin by a along the axis changes the octopole of two positive charges to Omg − 3a·Thg + 3a²·dipg − Qg·a³. -/
theorem octopole_under_origin_shift (a z1 z2 r1 r2 q1 q2 OmS Omg Qg Thg dipg : ℝ) (hr1 : 0 < r1) (hr2 : 0 < r2)
    (hq1 : 0 < q1) (hq2 : 0 < q2)
    (eOmS : OmS = q1 * ((z1 - a) ^ 3 - 3 * (z1 - a) * r1 ^ 2 / 2) + q2 * ((z2 - a) ^ 3 - 3 * (z2 - a) * r2 ^ 2 / 2))
    (eOmg : Omg = q1 * (z1 ^ 3 - 3 * z1 * r1 ^ 2 / 2) + q2 * (z2 ^ 3 - 3 * z2 * r2 ^ 2 / 2))
    (eQg : Qg = q1 + q2)
    (eThg : Thg = q1 * (z1 ^ 2 - r1 ^ 2 / 2) + q2 * (z2 ^ 2 - r2 ^ 2 / 2))
    (edipg : dipg = q1 * z1 + q2 * z2) :
    OmS = Omg - 3 * a * Thg + 3 * a ^ 2 * dipg - Qg * a ^ 3 := by
  subst edipg eThg eQg eOmg eOmS
  ring

/-- About the axial point an = Thn/(2·dipn), the contributions of the two charges of a neutral pair to the axial quadrupole cancel. -/
theorem neutral_pair_quadrupole_free_origin (z1 z2 r1 r2 q1 Thn dipn an : ℝ) (hr1 : 0 < r1) (hr2 : 0 < r2) (hq1 : 0 < q1)
    (hne : 2 * dipn ≠ 0) (eThn : Thn = q1 * (z1 ^ 2 - r1 ^ 2 / 2 - (z2 ^ 2 - r2 ^ 2 / 2)))
    (edipn : dipn = q1 * (z1 - z2)) (ean : an = Thn / (2 * dipn)) :
    q1 * ((z1 - an) ^ 2 - r1 ^ 2 / 2) = q1 * ((z2 - an) ^ 2 - r2 ^ 2 / 2) := by
  subst ean edipn eThn
  grind

/-- About the quadrupole-free origin an, the octopole of a neutral pair is Omn − 3·Thn²/(4·dipn). -/
theorem neutral_pair_octopole_at_quadrupole_free_origin (z1 z2 r1 r2 q1 Omn Thn dipn an : ℝ) (hr1 : 0 < r1) (hr2 : 0 < r2) (hq1 : 0 < q1)
    (hne : 2 * dipn ≠ 0) (hne1 : 4 * dipn ≠ 0)
    (eOmn : Omn = q1 * (z1 ^ 3 - 3 * z1 * r1 ^ 2 / 2 - (z2 ^ 3 - 3 * z2 * r2 ^ 2 / 2)))
    (eThn : Thn = q1 * (z1 ^ 2 - r1 ^ 2 / 2 - (z2 ^ 2 - r2 ^ 2 / 2)))
    (edipn : dipn = q1 * (z1 - z2)) (ean : an = Thn / (2 * dipn)) :
    q1 * ((z1 - an) ^ 3 - 3 * (z1 - an) * r1 ^ 2 / 2 - ((z2 - an) ^ 3 - 3 * (z2 - an) * r2 ^ 2 / 2)) = Omn - 3 * Thn ^ 2 / (4 * dipn) := by
  subst ean edipn eThn eOmn
  grind

/-- For a neutral pair, the quadrupole about z = b divided by twice the dipole equals an − b, the displacement from b to the same point an. -/
theorem quadrupole_free_origin_independent_of_starting_origin (b z1 z2 r1 r2 q1 Thn dipn an : ℝ) (hr1 : 0 < r1) (hr2 : 0 < r2) (hq1 : 0 < q1)
    (hne : 2 * dipn ≠ 0) (eThn : Thn = q1 * (z1 ^ 2 - r1 ^ 2 / 2 - (z2 ^ 2 - r2 ^ 2 / 2)))
    (edipn : dipn = q1 * (z1 - z2)) (ean : an = Thn / (2 * dipn)) :
    q1 * ((z1 - b) ^ 2 - r1 ^ 2 / 2 - ((z2 - b) ^ 2 - r2 ^ 2 / 2)) / (2 * dipn) = an - b := by
  subst ean edipn eThn
  grind

/-- For two equal and opposite charges on the axis, the quadrupole divided by twice the dipole is the coordinate of their midpoint, (z1 + z2)/2. -/
theorem quadrupole_free_origin_of_on_axis_pair_is_midpoint (z1 z2 q1 dipn : ℝ) (hq1 : 0 < q1) (hne : 2 * dipn ≠ 0) (edipn : dipn = q1 * (z1 - z2)) :
    q1 * (z1 ^ 2 - z2 ^ 2) / (2 * dipn) = (z1 + z2) / 2 := by
  subst edipn
  grind

/-- About the centre of charge z = dipg/Qg, the quadrupole of two positive charges is Thg − dipg²/Qg. -/
theorem quadrupole_about_centre_of_charge (z1 z2 r1 r2 q1 q2 Qg Thg dipg : ℝ) (hr1 : 0 < r1) (hr2 : 0 < r2) (hq1 : 0 < q1)
    (hq2 : 0 < q2) (eQg : Qg = q1 + q2)
    (eThg : Thg = q1 * (z1 ^ 2 - r1 ^ 2 / 2) + q2 * (z2 ^ 2 - r2 ^ 2 / 2))
    (edipg : dipg = q1 * z1 + q2 * z2) :
    q1 * ((z1 - dipg / Qg) ^ 2 - r1 ^ 2 / 2) + q2 * ((z2 - dipg / Qg) ^ 2 - r2 ^ 2 / 2) = Thg - dipg ^ 2 / Qg := by
  subst edipg eThg eQg
  field_simp
  ring

/-- About the centre of charge z = dipg/Qg, the octopole of two positive charges is Omg − 3·dipg·Thg/Qg + 2·dipg³/Qg². -/
theorem octopole_about_centre_of_charge (z1 z2 r1 r2 q1 q2 Omg Qg Thg dipg : ℝ) (hr1 : 0 < r1) (hr2 : 0 < r2) (hq1 : 0 < q1)
    (hq2 : 0 < q2)
    (eOmg : Omg = q1 * (z1 ^ 3 - 3 * z1 * r1 ^ 2 / 2) + q2 * (z2 ^ 3 - 3 * z2 * r2 ^ 2 / 2))
    (eQg : Qg = q1 + q2)
    (eThg : Thg = q1 * (z1 ^ 2 - r1 ^ 2 / 2) + q2 * (z2 ^ 2 - r2 ^ 2 / 2))
    (edipg : dipg = q1 * z1 + q2 * z2) :
    q1 * ((z1 - dipg / Qg) ^ 3 - 3 * (z1 - dipg / Qg) * r1 ^ 2 / 2) + q2 * ((z2 - dipg / Qg) ^ 3 - 3 * (z2 - dipg / Qg) * r2 ^ 2 / 2) = Omg - 3 * dipg * Thg / Qg + 2 * dipg ^ 3 / Qg ^ 2 := by
  subst edipg eThg eQg eOmg
  field_simp
  ring

/-- For two positive charges, the total charge times the quadrupole minus the square of the dipole is unchanged by a shift of the origin along the axis. -/
theorem charge_times_quadrupole_minus_dipole_squared_invariant (a z1 z2 r1 r2 q1 q2 Qg ThS Thg dipS dipg : ℝ) (hr1 : 0 < r1) (hr2 : 0 < r2)
    (hq1 : 0 < q1) (hq2 : 0 < q2) (eQg : Qg = q1 + q2)
    (eThS : ThS = q1 * ((z1 - a) ^ 2 - r1 ^ 2 / 2) + q2 * ((z2 - a) ^ 2 - r2 ^ 2 / 2))
    (eThg : Thg = q1 * (z1 ^ 2 - r1 ^ 2 / 2) + q2 * (z2 ^ 2 - r2 ^ 2 / 2))
    (edipS : dipS = q1 * (z1 - a) + q2 * (z2 - a)) (edipg : dipg = q1 * z1 + q2 * z2) :
    Qg * ThS - dipS ^ 2 = Qg * Thg - dipg ^ 2 := by
  subst edipg edipS eThg eThS eQg
  ring

/-- The quadrupole of two positive charges about z = a equals its value at the centre of charge, Thg − dipg²/Qg, plus Qg·(a − dipg/Qg)². -/
theorem quadrupole_is_parabola_with_vertex_at_centre_of_charge (a z1 z2 r1 r2 q1 q2 Qg ThS Thg dipg : ℝ) (hr1 : 0 < r1) (hr2 : 0 < r2) (hq1 : 0 < q1)
    (hq2 : 0 < q2) (eQg : Qg = q1 + q2)
    (eThS : ThS = q1 * ((z1 - a) ^ 2 - r1 ^ 2 / 2) + q2 * ((z2 - a) ^ 2 - r2 ^ 2 / 2))
    (eThg : Thg = q1 * (z1 ^ 2 - r1 ^ 2 / 2) + q2 * (z2 ^ 2 - r2 ^ 2 / 2))
    (edipg : dipg = q1 * z1 + q2 * z2) :
    ThS = Thg - dipg ^ 2 / Qg + Qg * (a - dipg / Qg) ^ 2 := by
  subst edipg eThg eThS eQg
  field_simp
  ring

end ShiftingTheOriginOfAxialMultipole
